import Mathlib

/-!
# Simpson's error constant and a coordinate map for the Li⁺ repulsion integral

Two steps in grid quadrature are treated. For g with four continuous derivatives on [0,1], the trapezoid rule T(h) with panel width h is taken to have the error a·h²/12 − s·h⁴/720 + o(h⁴), where a = g′(1) − g′(0) and s = g‴(1) − g‴(0). For an even number of panels, Simpson's rule is (4T(h) − T(2h))/3, and c4 = 1/180 is its error constant.

To apply such rules to the repulsion integral of two 1s electrons in Li⁺, the integral is mapped to the unit cube. In atomic units, tau = 2Z(r₁ + r₂), where Z = 3 is the nuclear charge and r₁, r₂ are the electrons' distances from the nucleus. The substitution tau = 6x/(1 − x) replaces tau by a cube coordinate x between 0 and 1.
-/

open Real

namespace SimpsonSErrorConstantAndA

/-- For positive a, s and h, take four times the trapezoid error terms a·h²/12 − s·h⁴/720, subtract the same terms at panel width 2h, and divide by 3. The h² terms cancel, leaving c4·s·h⁴ with c4 = 1/180. -/
theorem simpson_leading_error_from_trapezoid_terms (s a h c4 : ℝ) (hs : 0 < s) (ha : 0 < a) (hh : 0 < h) (ec4 : c4 = 1 / 180) :
    (4 * (a * h ^ 2 / 12 - s * h ^ 4 / 720) - (a * (2 * h) ^ 2 / 12 - s * (2 * h) ^ 4 / 720)) / 3 = c4 * s * h ^ 4 := by
  subst ec4
  ring

/-- For x > 0 and x ≠ 1, the derivative of tau = 6x/(1 − x) with respect to x equals (6 + tau)²/6. -/
theorem radial_map_derivative_in_terms_of_tau (x tau : ℝ) (hx : 0 < x) (hne : 1 - x ≠ 0) (etau : tau = 6 * x / (1 - x)) :
    deriv (fun x ↦ 6 * x / (1 - x)) x = (6 + tau) ^ 2 / 6 := by
  subst etau
  have hder : HasDerivAt (fun x ↦ 6 * x / (1 - x)) _ x :=
    ((hasDerivAt_id' _).const_mul 6).fun_div ((hasDerivAt_id' _).const_sub 1) hne
  rw [hder.deriv]
  field_simp
  ring

end SimpsonSErrorConstantAndA
